import Mathlib

/-!
# Phonon heat conduction with normal processes: solution and variational estimate

Phonons carry heat along a small temperature gradient in a crystal model with three branches of one constant speed and a frequency cutoff. x = ħω/(k_BT) is the reduced frequency, and the relaxation rate 1/τ is proportional to x². p is the share of this rate from normal processes, which conserve energy and wave vector; the rest conserve only energy. With w = n₀(n₀+1) for Planck occupation n₀, A4 and A6 are the integrals of x⁴w and x⁶w over x from 0 to the cutoff. A2 is that of x²w, and r = A4²/(A2·A6). The steady linearised Boltzmann equation is Aφ = X, with collision operator A and X = v ∂n₀/∂T, where v is the velocity along the gradient. The variational functional is F[φ] = 2(X,φ) − (φ,Aφ), with (·,·) a sum over modes. The relaxation-time trial is φ = τX/w.
-/

open Real

namespace PhononHeatConductionWithNormalProcesses

/-- A deviation φ proportional to v(1/x + ηx), with η = p/(1 − p) · A4/A6, satisfies the steady Boltzmann equation reduced to its dependence on x. -/
theorem boltzmann_equation_satisfied_with_normal_process_correction (x p A4 A6 : ℝ) (hx : 0 < x) (hp : 0 < p) (hA4 : 0 < A4) (hA6 : 0 < A6) (hne : 1 - p ≠ 0) :
    x + p / (1 - p) * A4 / A6 * x ^ 3 - p * x ^ 3 * (A4 / A6 + p / (1 - p) * A4 / A6) = x := by
  field_simp
  ring

/-- The model's conductivity, proportional to 1 + pr/(1 − p), divided by the variational lower bound from the relaxation-time trial, proportional to 1/(1 − pr), equals 1 + p²r(1 − r)/(1 − p). -/
theorem conductivity_ratio_to_relaxation_time_bound (p r : ℝ) (hp : 0 < p) (hr : 0 < r) (hne : 1 - p ≠ 0) :
    (1 - p * r) * (1 + p * r / (1 - p)) = 1 + p ^ 2 * r * (1 - r) / (1 - p) := by
  field_simp
  ring

/-- In a common unit, F is 1 + pr at the relaxation-time trial and 1 + pr/(1 − p) at the solution of the Boltzmann equation. The relative shortfall of the trial value is p²r/(1 − p + pr). -/
theorem relative_shortfall_of_functional_at_relaxation_time_trial (p r : ℝ) (hp : 0 < p) (hr : 0 < r) (hne : 1 + p * r / (1 - p) ≠ 0) (hne1 : 1 - p ≠ 0)
    (hne2 : 1 - p + p * r ≠ 0) :
    1 - (1 + p * r) / (1 + p * r / (1 - p)) = p ^ 2 * r / (1 - p + p * r) := by
  field_simp
  ring

end PhononHeatConductionWithNormalProcesses
